import Mathlib

/-!
# Geometric and pair-energy terms in the activity coefficient of interstitial carbon

Carbon dissolves in a metal on interstitial sites, at most one atom to a site. There are b interstitial sites per metal atom, and ysite is the fraction of them that is filled. In the first two theorems x is the mole fraction of carbon, counted over metal and carbon atoms together. Without pair energies the activity coefficient of carbon, set to 1 at infinite dilution, is γ = b/(b − (1 + b)x).

The third theorem concerns the interaction of a carbon atom with Zs equivalent neighbouring sites. There x is the probability that a neighbouring site is filled, independently of the others, and q = exp(−w/kT), where w is the energy of a neighbouring pair relative to the same two atoms far apart. The interaction contributes −Zs ln(1 − x + xq) to ln γ.
-/

open Real

namespace GeometricAndPairEnergyTermsIn

/-- If the filled fraction of interstitial sites is x/(b(1 − x)), the ratio of filled to empty sites is x/(b − (1 + b)x). -/
theorem site_ratio_in_terms_of_mole_fraction (x b ysite : ℝ) (hx : 0 < x) (hb : 0 < b) (hne : b * (1 - x) ≠ 0) (hne1 : 1 - ysite ≠ 0)
    (hne2 : b - (1 + b) * x ≠ 0) (eysite : ysite = x / (b * (1 - x))) :
    ysite / (1 - ysite) = x / (b - (1 + b) * x) := by
  subst eysite
  grind

/-- Without pair energies, the derivative of ln γ with respect to the mole fraction of carbon at x = 0 is 1 + 1/b. -/
theorem slope_of_log_activity_coefficient_without_pair_energies (b : ℝ) (hb : 0 < b) (hne : b - (1 + b) * 0 ≠ 0) :
    deriv (fun x ↦ log (b / (b - (1 + b) * x))) 0 = 1 + 1 / b := by
  have hder : HasDerivAt (fun x ↦ log (b / (b - (1 + b) * x))) _ 0 :=
    ((hasDerivAt_const _ b).fun_div (((hasDerivAt_id' _).const_mul (1 + b)).const_sub b) (by positivity)).log (by positivity)
  rw [hder.deriv]
  grind

/-- For independently filled neighbouring sites, the derivative of the interaction term −Zs ln(1 − x + xq) with respect to the filling probability x at x = 0 is Zs(1 − q). -/
theorem slope_of_interaction_term_for_independent_neighbours (q Zs : ℝ) (hq : 0 < q) (hZs : 0 < Zs) :
    deriv (fun x ↦ (-Zs) * log (1 - x + x * q)) 0 = Zs * (1 - q) := by
  have hder : HasDerivAt (fun x ↦ (-Zs) * log (1 - x + x * q)) _ 0 :=
    ((((hasDerivAt_id' _).const_sub 1).fun_add ((hasDerivAt_id' _).mul_const q)).log (by positivity)).const_mul (-Zs)
  rw [hder.deriv]
  ring

end GeometricAndPairEnergyTermsIn
